import Mathlib

/-!
# Spherical top: a term of the Poisson-summed partition sum and the statistical weights of an octahedral molecule

A rigid spherical top has levels BJ(J+1) with degeneracy (2J+1)². Poisson summation turns its partition sum into a series of derivatives with respect to x = B/kT, the rotational constant over the thermal energy; u stands for the summation index.

For a regular octahedron with six identical spin-½ ligands, a spinless centre and a symmetric vibronic state, the Pauli principle gives level J the weight wJ: the average over 24 rotations of (2J+1) × signed spin factor × character. For rotation angle φ the character is sin((J+½)φ)/sin(φ/2), or 2J+1 for the identity; chi2, chi3, chi4 are its values at π, 2π/3, π/2. The rotation classes, with (number, signed spin factor), are: identity (1, 64), 2π/3 (8, 4), π/2 (6, −8), π about a bond (3, 16), π about an edge midpoint (6, −8).

Both n and y denote J. The variables u, n, y are taken as positive reals.
-/

open Real

namespace SphericalTopATermOfThe

/-- For positive x and u, −2 times the x-derivative of exp(−π²u²/x)/√x equals (1 − 2π²u²/x)·exp(−π²u²/x)/(√x)³. -/
theorem poisson_term_derivative (x u : ℝ) (hx : 0 < x) (hu : 0 < u) :
    (-2) * deriv (fun x ↦ 1 / √x * exp ((-π ^ 2) * u ^ 2 / x)) x = 1 / (√x) ^ 3 * (1 - 2 * π ^ 2 * u ^ 2 / x) * exp ((-π ^ 2) * u ^ 2 / x) := by
  have hder : HasDerivAt (fun x ↦ 1 / √x * exp ((-π ^ 2) * u ^ 2 / x)) _ x :=
    ((hasDerivAt_const _ 1).fun_div ((hasDerivAt_id' _).sqrt (by positivity)) (by positivity)).fun_mul ((hasDerivAt_const _ ((-π ^ 2) * u ^ 2)).fun_div (hasDerivAt_id' _) (by positivity)).exp
  rw [hder.deriv]
  field_simp
  rw [Real.sq_sqrt (by positivity)]
  ring

/-- For J = n, the average over the 24 rotations of the octahedron simplifies to wJ = (2n+1)[(8/3)(2n+1) + (4/3)·chi3 − 2·chi4]. The contributions of the two classes of rotations by π cancel. -/
theorem octahedral_rotation_average_eq_weight (n chi2 chi3 chi4 wJ : ℝ) (hn : 0 < n) (hne : sin (π / 3) ≠ 0) (hne1 : sin (π / 4) ≠ 0)
    (echi2 : chi2 = sin ((n + 1 / 2) * π))
    (echi3 : chi3 = sin ((n + 1 / 2) * 2 * π / 3) / sin (π / 3))
    (echi4 : chi4 = sin ((n + 1 / 2) * π / 2) / sin (π / 4))
    (ewJ : wJ = (2 * n + 1) * (8 / 3 * (2 * n + 1) + 4 / 3 * chi3 - 2 * chi4)) :
    (2 * n + 1) * (64 * (2 * n + 1) + 8 * 4 * chi3 - 6 * 8 * chi4 + 3 * 16 * chi2 - 6 * 8 * chi2) / 24 = wJ := by
  subst ewJ echi4 echi3 echi2
  ring

/-- For J = y, the weight expression with the character at 2π/3 set to 1 and the character at π/2 set to −1 equals (2/3)(2y+1)(8y+9). -/
theorem weight_expression_at_characters_one_and_neg_one (y : ℝ) (hy : 0 < y) :
    (2 * y + 1) * (8 / 3 * (2 * y + 1) + 4 / 3 + 2) = 2 / 3 * (2 * y + 1) * (8 * y + 9) := by
  ring

end SphericalTopATermOfThe
